import Mathlib

/-!
# Division of a dopant between grains and saturable grain-boundary sites

A closed polycrystalline layer is in equilibrium at temperature T. Non-interacting dopant atoms occupy lattice sites in the grains, where they are dilute, or identical boundary sites, each holding at most one atom and lying lower in energy by E.

Per volume, t counts lattice sites, q boundary sites, p all dopant atoms and y those inside grains; u = exp(E/kT), with k Boltzmann's constant. The occupied fraction of boundary sites is uy/(t + uy), so dopant conservation reads p = y + q·uy/(t + uy).

With scaled doping n = up/t and scaled boundary-site concentration s = uq/t, the in-grain fraction f = y/p obeys nf² + (1 + s − n)f − 1 = 0. Its discriminant is Disc = (1 + s − n)² + 4n, and its positive root is f = 2/(1 + s − n + √Disc).
-/

open Real

namespace DivisionOfADopantBetweenGrains

/-- The dopant in the grains plus that on boundary sites minus the total, multiplied by the denominator t + uy of the occupancy, equals uy² + (t + uq − up)y − pt, a quadratic in the in-grain concentration y. -/
theorem dopant_balance_times_denominator_eq_quadratic (t p q u y : ℝ) (ht : 0 < t) (hp : 0 < p) (hq : 0 < q) (hu : 0 < u) (hy : 0 < y) :
    (y + q * u * y / (t + u * y) - p) * (t + u * y) = u * y ^ 2 + (t + u * q - u * p) * y - p * t := by
  field_simp
  ring

/-- For positive n and s, the discriminant of the quadratic for the in-grain fraction factorises as [1 + (√s + √n)²][1 + (√s − √n)²]. -/
theorem discriminant_factorisation (n s Disc : ℝ) (hn : 0 < n) (hs : 0 < s) (eDisc : Disc = (1 + s - n) ^ 2 + 4 * n) :
    Disc = (1 + (√s + √n) ^ 2) * (1 + (√s - √n) ^ 2) := by
  subst eDisc
  grind

/-- The discriminant is unchanged when the scaled doping n and the scaled boundary-site concentration s are exchanged: it also equals (1 + n − s)² + 4s. -/
theorem discriminant_symmetric_in_doping_and_boundary_sites (n s Disc : ℝ) (hn : 0 < n) (hs : 0 < s) (eDisc : Disc = (1 + s - n) ^ 2 + 4 * n) :
    Disc = (1 + n - s) ^ 2 + 4 * s := by
  subst eDisc
  ring

/-- At the scaled doping n = 1 + s, the expression 2/(1 + s − n + √Disc) for the in-grain fraction equals 1/√(1 + s). -/
theorem in_grain_fraction_at_doping_one_add_s (s : ℝ) (hs : 0 < s) (hne : 1 + s - (1 + s) + √((1 + s - (1 + s)) ^ 2 + 4 * (1 + s)) ≠ 0) :
    2 / (1 + s - (1 + s) + √((1 + s - (1 + s)) ^ 2 + 4 * (1 + s))) = 1 / √(1 + s) := by
  simp
  ring

end DivisionOfADopantBetweenGrains
